import Mathlib

/-!
# Relaxation rate of a charge density wave in a bulk conductor and a conducting sheet

Carriers of charge q (here positive) diffuse in a rigid neutralising background, in bulk or on a sheet. A small density wave has wave number k. The particle current is −Lo times the gradient of the electrochemical potential, chi = ∂n/∂μ is the derivative of density with respect to chemical potential (density per area on the sheet), and D = Lo/chi is the diffusion coefficient. Th is the thermal energy k_B·T.

In bulk, ep is the host permittivity. The sheet lies at x = 0 between insulators of permittivity ep1 (x > 0) and ep2 (x < 0), and there ep = (ep1 + ep2)/2.

Taken as given: the Coulomb kernel U is q²/(ep·k²) in bulk and q²/(2·ep·k) for the sheet; with stiffness A = 1/chi + U, the relaxation rate is Lo·k²·A and the static charge structure factor is q²·Th/A.
-/

open Real

namespace RelaxationRateOfAChargeDensity

/-- The bulk relaxation rate Lo·k²·(1/chi + q²/(ep·k²)) equals D·(k² + kₛ²), where D = Lo/chi and kₛ² = q²·chi/ep is the squared screening wave number. -/
theorem bulk_relaxation_rate_screening_form (k q ep Lo chi : ℝ) (hk : 0 < k) (hq : 0 < q) (hep : 0 < ep) (hLo : 0 < Lo)
    (hchi : 0 < chi) :
    Lo * k ^ 2 * (1 / chi + q ^ 2 / (ep * k ^ 2)) = Lo / chi * (k ^ 2 + q ^ 2 * chi / ep) := by
  field_simp

/-- For a potential of unit amplitude that falls off as exp(−k·x) above the sheet and exp(k·x) below it, the normal displacement field jumps by (ep1 + ep2)·k at x = 0. -/
theorem displacement_jump_across_sheet (k ep1 ep2 : ℝ) (hk : 0 < k) (hep1 : 0 < ep1) (hep2 : 0 < ep2) :
    (-ep1) * deriv (fun x ↦ exp ((-k) * x)) 0 + ep2 * deriv (fun x ↦ exp (k * x)) 0 = (ep1 + ep2) * k := by
  have hder1 : HasDerivAt (fun x ↦ exp ((-k) * x)) _ 0 :=
    ((hasDerivAt_id' _).const_mul (-k)).exp
  have hder2 : HasDerivAt (fun x ↦ exp (k * x)) _ 0 :=
    ((hasDerivAt_id' _).const_mul k).exp
  rw [hder1.deriv, hder2.deriv]
  simp
  ring

/-- The sheet relaxation rate Lo·k²·(1/chi + q²/(2·ep·k)) equals D·k·(k + k₂), where D = Lo/chi and k₂ = q²·chi/(2·ep) is the screening wave number of the sheet. -/
theorem sheet_relaxation_rate_screening_form (k q ep Lo chi : ℝ) (hk : 0 < k) (hq : 0 < q) (hep : 0 < ep) (hLo : 0 < Lo)
    (hchi : 0 < chi) :
    Lo * k ^ 2 * (1 / chi + q ^ 2 / (2 * ep * k)) = Lo / chi * k * (k + q ^ 2 * chi / (2 * ep)) := by
  field_simp

/-- The static charge structure factor of the sheet, q²·Th/(1/chi + q²/(2·ep·k)), equals its value without the Coulomb kernel, q²·Th·chi, times k/(k + k₂), where k₂ = q²·chi/(2·ep). -/
theorem sheet_structure_factor_screening_form (k q ep chi Th : ℝ) (hk : 0 < k) (hq : 0 < q) (hep : 0 < ep) (hchi : 0 < chi)
    (hTh : 0 < Th) :
    q ^ 2 * Th / (1 / chi + q ^ 2 / (2 * ep * k)) = q ^ 2 * Th * chi * k / (k + q ^ 2 * chi / (2 * ep)) := by
  field_simp

end RelaxationRateOfAChargeDensity
